import Mathlib

/-!
# Traps, collisions and one-step memory in the periodic Lorentz gas

A point particle moves at speed v among reflecting discs of radius 1 on a triangular lattice of spacing aL = 2 + w, where w is the gap between neighbouring discs. The free part of each lattice triangle is a trap of area Atr = √3·aL²/4 − π/2. The particle hops between trap centres (centroids), a distance ell apart. The mechanics gives the mean time per visit to a trap, tau = π·Atr/(3wv), and the collision rate v/Atr; both are taken as given.

The Machta–Zwanzig hypothesis makes a trap's three exits equally likely. With one step of memory instead, the particle returns through its entry gap with probability p and takes each other gap with probability (1 − p)/2. The mean next hop vector is then cc = (1 − 3p)/2 times the previous one, which multiplies the Machta–Zwanzig diffusion coefficient by (1 + cc)/(1 − cc).
-/

open Real

namespace TrapsCollisionsAndOneStepMemory

/-- For two equilateral triangles sharing a side on the x axis, with apexes at heights ±√3·aL/2, the heights of the centroids differ by the hop length ell = aL/√3. -/
theorem centroid_separation_eq_hop_length (w aL ell : ℝ) (hw : 0 < w) (eaL : aL = 2 + w) (eell : ell = aL / √3) :
    (0 + 0 + √3 * aL / 2) / 3 - (0 + 0 - √3 * aL / 2) / 3 = ell := by
  subst eell eaL
  grind

/-- The mean trap time tau times the collision rate v/Atr, which is the mean number of collisions per visit, equals π/(3w). -/
theorem collisions_per_visit_eq_pi_div_three_gap (w v aL Atr tau : ℝ) (hw : 0 < w) (hv : 0 < v) (hne : Atr ≠ 0) (eaL : aL = 2 + w)
    (eAtr : Atr = √3 * aL ^ 2 / 4 - π / 2) (etau : tau = π * Atr / (3 * w * v)) :
    tau * v / Atr = π / (3 * w) := by
  subst etau eAtr eaL
  grind

/-- For a return probability p > 0 and cc = (1 − 3p)/2, the memory factor (1 + cc)/(1 − cc) equals 3(1 − p)/(1 + 3p). -/
theorem memory_factor_in_terms_of_return_probability (p cc : ℝ) (hp : 0 < p) (hne : 1 - cc ≠ 0) (ecc : cc = (1 - 3 * p) / 2) :
    (1 + cc) / (1 - cc) = 3 * (1 - p) / (1 + 3 * p) := by
  subst ecc
  grind

/-- For a return probability p > 0 and cc = (1 − 3p)/2, the memory factor (1 + cc)/(1 − cc) also equals 4/(1 + 3p) − 1. -/
theorem memory_factor_partial_fraction_form (p cc : ℝ) (hp : 0 < p) (hne : 1 - cc ≠ 0) (ecc : cc = (1 - 3 * p) / 2) :
    (1 + cc) / (1 - cc) = 4 / (1 + 3 * p) - 1 := by
  subst ecc
  grind

end TrapsCollisionsAndOneStepMemory
